import Mathlib

/-!
# Net acid slope in a resist with a photodecomposable base

A model EUV resist contains a photoacid generator at initial concentration G0 and a photodecomposable base at initial concentration Q0. Both decompose independently and to first order in the exposure dose D, the generator with rate constant a and the base with rate constant b. Each decomposed generator gives one strong acid, and each intact base neutralises one. The weak acid left by the decomposed base is not counted, and diffusion is excluded. The net acid is the strong acid formed, G0 · (1 − exp(−a·D)), minus the intact base, Q0 · exp(−b·D). In the case of equal rate constants, a stands for both. A stable quencher has a constant loading, so with it the slope of the net acid in D is that of the strong acid formed alone.
-/

open Real

namespace NetAcidSlopeInAResist

/-- The derivative of the net acid with respect to the dose D is a · G0 · exp(−a·D) + b · Q0 · exp(−b·D). -/
theorem deriv_net_acid_wrt_dose (G0 Q0 a b D : ℝ) (hG0 : 0 < G0) (hQ0 : 0 < Q0) (ha : 0 < a) (hb : 0 < b) (hD : 0 < D) :
    deriv (fun D ↦ G0 * (1 - exp ((-a) * D)) - Q0 * exp ((-b) * D)) D = a * G0 * exp ((-a) * D) + b * Q0 * exp ((-b) * D) := by
  have hder : HasDerivAt (fun D ↦ G0 * (1 - exp ((-a) * D)) - Q0 * exp ((-b) * D)) _ D :=
    ((((hasDerivAt_id' _).const_mul (-a)).exp.const_sub 1).const_mul G0).fun_sub (((hasDerivAt_id' _).const_mul (-b)).exp.const_mul Q0)
  rw [hder.deriv]
  ring

/-- If generator and base decompose with the same rate constant a, the slope of the net acid at the dose ln(1 + Q0/G0)/a, divided by the slope of the strong acid formed at that dose, is 1 + Q0/G0. -/
theorem slope_ratio_of_equal_rate_constants (G0 Q0 a : ℝ) (hG0 : 0 < G0) (hQ0 : 0 < Q0) (ha : 0 < a)
    (hne : deriv (fun D ↦ G0 * (1 - exp ((-a) * D))) (log (1 + Q0 / G0) / a) ≠ 0) :
    deriv (fun D ↦ G0 * (1 - exp ((-a) * D)) - Q0 * exp ((-a) * D)) (log (1 + Q0 / G0) / a) / deriv (fun D ↦ G0 * (1 - exp ((-a) * D))) (log (1 + Q0 / G0) / a) = 1 + Q0 / G0 := by
  have hder1 : HasDerivAt (fun D ↦ G0 * (1 - exp ((-a) * D)) - Q0 * exp ((-a) * D)) _ (log (1 + Q0 / G0) / a) :=
    ((((hasDerivAt_id' _).const_mul (-a)).exp.const_sub 1).const_mul G0).fun_sub (((hasDerivAt_id' _).const_mul (-a)).exp.const_mul Q0)
  have hder2 : HasDerivAt (fun D ↦ G0 * (1 - exp ((-a) * D))) _ (log (1 + Q0 / G0) / a) :=
    (((hasDerivAt_id' _).const_mul (-a)).exp.const_sub 1).const_mul G0
  rw [hder1.deriv, hder2.deriv]
  field_simp
  ring

end NetAcidSlopeInAResist
